import Mathlib

/-!
# Retraction of a dewetting liquid film: kinetic energy and width of the rim

A liquid film of density rs and uniform thickness hs retracts from a flat solid without wall drag. Its straight edge gathers the resting liquid into a rim. Forces, masses and energies are per unit edge length.

Fs > 0 is the net horizontal force on the rim; without gravity it is the capillary force. For a narrow rim, momentum balance gives the steady speed Vsteady = √(Fs/(rs·hs)). At this speed the rim collects the mass rs·hs·Vsteady·ts in time ts. Without gravity, interfacial energy is released at the rate Fs·Vsteady, neglecting growth of the rim's own interfacial energy.

Xs is the distance the contact line has retracted. A compact rim of width w keeps its shape and has cross-sectional area ks·w², with shape factor ks. Volume conservation, ks·w² = hs·(Xs + w), has the positive root w = (hs + √(hs² + 4·ks·hs·Xs))/(2·ks).
-/

open Real

namespace RetractionOfADewettingLiquidFilm

/-- At the steady speed Vsteady, the translational kinetic energy of the collected liquid, rs·hs·Vsteady·ts·Vsteady²/2, grows in time at the rate Fs·Vsteady/2, half the power of the driving force. -/
theorem kinetic_energy_rate_eq_half_driving_power (rs hs ts Fs Vsteady : ℝ) (hrs : 0 < rs) (hhs : 0 < hs) (hts : 0 < ts) (hFs : 0 < Fs)
    (eVsteady : Vsteady = √(Fs / (rs * hs))) :
    deriv (fun ts ↦ rs * hs * √(Fs / (rs * hs)) * ts * (√(Fs / (rs * hs))) ^ 2 / 2) ts = Fs * Vsteady / 2 := by
  subst eVsteady
  have hder : HasDerivAt (fun ts ↦ rs * hs * √(Fs / (rs * hs)) * ts * (√(Fs / (rs * hs))) ^ 2 / 2) _ ts :=
    (((hasDerivAt_id' _).const_mul (rs * hs * √(Fs / (rs * hs)))).mul_const ((√(Fs / (rs * hs))) ^ 2)).div_const 2
  rw [hder.deriv]
  grind

/-- The derivative of the compact rim's width (hs + √(hs² + 4·ks·hs·Xs))/(2·ks) with respect to the retraction distance Xs is hs/√(hs² + 4·ks·hs·Xs), for positive hs, ks and Xs. -/
theorem rim_width_deriv_wrt_retraction_distance (hs ks Xs : ℝ) (hhs : 0 < hs) (hks : 0 < ks) (hXs : 0 < Xs) :
    deriv (fun Xs ↦ (hs + √(hs ^ 2 + 4 * ks * hs * Xs)) / (2 * ks)) Xs = hs / √(hs ^ 2 + 4 * ks * hs * Xs) := by
  have hder : HasDerivAt (fun Xs ↦ (hs + √(hs ^ 2 + 4 * ks * hs * Xs)) / (2 * ks)) _ Xs :=
    (((((hasDerivAt_id' _).const_mul (4 * ks * hs)).const_add (hs ^ 2)).sqrt (by positivity)).const_add hs).div_const (2 * ks)
  rw [hder.deriv]
  field_simp
  ring

end RetractionOfADewettingLiquidFilm
